import Mathlib

/-!
# Hamaker force between a sphere and a wafer

A sphere (1) of radius R lies in a liquid (3), with its surface at distance D from the flat face of a half-space, the wafer (2). Molecules i and j at distance r have the nonretarded pair energy −Cij/r⁶ (C12, C13, C23, C33), and pair energies add. The number densities n1, n2, n3 are uniform up to sharp boundaries.

Jw is the integral of 1/r⁶ over the volumes of sphere and wafer. Jx is the same integral between the sphere's volume and all space outside it, with r above a molecular cutoff smaller than D. The Hamaker constant is A = π²(n1·n2·C12 − n1·n3·C13 − n2·n3·C23 + n3²·C33), taken as positive for the force. The energy vanishes at infinite gap, and attraction counts as a positive force. The relative gap is x = D/R, and the small-gap force is AR/(6D²).
-/

open Real

namespace HamakerForceBetweenASphereAnd

/-- The energy difference between sphere and liquid in the same volume, counted over pairs with one member outside it, splits into a part proportional to Jw and a part proportional to Jx. The coefficient of Jw is −(n1·n2·C12 − n1·n3·C13 − n2·n3·C23 + n3²·C33). -/
theorem energy_difference_sphere_vs_liquid_split (n1 n2 n3 C12 C13 C23 C33 Jw Jx : ℝ) (hn1 : 0 < n1) (hn2 : 0 < n2) (hn3 : 0 < n3)
    (hC12 : 0 < C12) (hC13 : 0 < C13) (hC23 : 0 < C23) (hC33 : 0 < C33) (hJw : 0 < Jw)
    (hJx : 0 < Jx) :
    (-n1) * (n2 * C12 * Jw + n3 * C13 * (Jx - Jw)) + n3 * (n2 * C23 * Jw + n3 * C33 * (Jx - Jw)) = (-(n1 * n2 * C12 - n1 * n3 * C13 - n2 * n3 * C23 + n3 ^ 2 * C33)) * Jw - n1 * n3 * C13 * Jx + n3 ^ 2 * C33 * Jx := by
  ring

/-- The derivative of the sphere's energy −(A/6)·[R/D + R/(D + 2R) − ln((D + 2R)/D)] with respect to the gap D is the attractive force 2AR³/(3D²(D + 2R)²). -/
theorem deriv_sphere_energy_eq_attractive_force (D R A : ℝ) (hD : 0 < D) (hR : 0 < R) (hA : 0 < A) :
    deriv (fun D ↦ (-(A / 6)) * (R / D + R / (D + 2 * R) - log ((D + 2 * R) / D))) D = 2 * A * R ^ 3 / (3 * D ^ 2 * (D + 2 * R) ^ 2) := by
  have hder : HasDerivAt (fun D ↦ (-(A / 6)) * (R / D + R / (D + 2 * R) - log ((D + 2 * R) / D))) _ D :=
    ((((hasDerivAt_const _ R).fun_div (hasDerivAt_id' _) (by positivity)).fun_add ((hasDerivAt_const _ R).fun_div ((hasDerivAt_id' _).add_const (2 * R)) (by positivity))).fun_sub ((((hasDerivAt_id' _).add_const (2 * R)).fun_div (hasDerivAt_id' _) (by positivity)).log (by positivity))).const_mul (-(A / 6))
  rw [hder.deriv]
  field_simp
  ring

/-- The ratio of the force to the small-gap force is 1/(1 + x/2)², and 1 − x is its first-order form. The first-order form divided by the exact ratio equals 1 − 3x²/4 − x³/4. -/
theorem first_order_force_ratio_over_exact_ratio (x : ℝ) (hx : 0 < x) :
    (1 - x) * (1 + x / 2) ^ 2 = 1 - 3 * x ^ 2 / 4 - x ^ 3 / 4 := by
  ring

end HamakerForceBetweenASphereAnd
